import Mathlib

/-!
# Heating of an aluminium frame during removal of a silicon film, and the duration of a two-stage clean

Fluorine removes a silicon film from an aluminium frame. The reaction heat warms the frame uniformly, and its temperature rise θ above a heat sink obeys Cs·dθ/dt = Qs·Rs − Hs·θ, with θ(0) = 0. Here Cs is the heat capacity per area, Qs the heat released per film volume and Hs the cooling coefficient, all constant. Rs is the thickness removed per time.

In the first theorem, ts is the time and Rs is constant.

The second concerns a clean that runs at the largest rate until θ reaches a ceiling D, then at the holding rate Hs·D/Qs, which keeps θ = D. There ts is the thermal time constant Cs/Hs, Rs the largest rate, hs the initial film thickness, and rs the holding rate divided by Rs. This interpretation assumes rs < 1 and that the film outlasts the first stage.
-/

open Real

namespace HeatingOfAnAluminiumFrameDuring

/-- At a constant removal rate Rs, the temperature rise θ = (Qs·Rs/Hs)·(1 − exp(−Hs·ts/Cs)) satisfies the heat balance: Cs times its derivative with respect to the time ts equals the released heat flux Qs·Rs minus the flux Hs·θ lost to the sink. -/
theorem constant_rate_temperature_rise_satisfies_heat_balance (ts Cs Hs Qs Rs : ℝ) (hts : 0 < ts) (hCs : 0 < Cs) (hHs : 0 < Hs) (hQs : 0 < Qs)
    (hRs : 0 < Rs) :
    Cs * deriv (fun ts ↦ Qs * Rs / Hs * (1 - exp ((-Hs) * ts / Cs))) ts = Qs * Rs - Hs * (Qs * Rs / Hs) * (1 - exp ((-Hs) * ts / Cs)) := by
  have hder : HasDerivAt (fun ts ↦ Qs * Rs / Hs * (1 - exp ((-Hs) * ts / Cs))) _ ts :=
    ((((hasDerivAt_id' _).const_mul (-Hs)).div_const Cs).exp.const_sub 1).const_mul (Qs * Rs / Hs)
  rw [hder.deriv]
  field_simp
  ring

/-- The first-stage time t₁ = −ts·ln(1 − rs) plus the time (hs − Rs·t₁)/(rs·Rs) to remove the remaining film at the holding rate equals hs/(rs·Rs), the time to remove the whole film at the holding rate, minus ts·g, where g = −(1 − rs)·ln(1 − rs)/rs. -/
theorem two_stage_duration_eq_holding_rate_duration_sub_saving (ts Rs hs rs : ℝ) (hts : 0 < ts) (hRs : 0 < Rs) (hhs : 0 < hs) (hrs : 0 < rs) :
    (-ts) * log (1 - rs) + (hs + Rs * ts * log (1 - rs)) / (rs * Rs) = hs / (rs * Rs) - ts * ((-(1 - rs)) * log (1 - rs) / rs) := by
  field_simp
  ring

end HeatingOfAnAluminiumFrameDuring
